import Mathlib

/-!
# Sheet charge of a polar III–V interface on silicon (001)

A GaP film continues the diamond lattice of a Si substrate, with cubic constant aa. The (001) planes, aa/4 apart, hold 2/aa² sites and are joined by 4/aa² bonds per unit area. At the abrupt interface, planes j ≤ 0 are Si (valence 4), odd film planes Ga (3), even ones P (5). Every bond holds two electrons, shared equally unless stated. In units of e, a bond between valences Z and Z′ carries (Z + Z′)/4 − 2; alternatively, an atom carries Z − 4. By Gauss's law, the sheet charge is 2/aa² times the mean of two successive running sums of plane charges per site in the film.

Unequal sharing moves ta electrons per site from plane 0 to 1, tb from 1 to 2, and thereafter t from each Ga plane to each adjacent P plane. The fractions x (Si in plane 1) and y (P in plane 0) describe mixing.
-/

open Real

namespace SheetChargeOfAPolarIii

/-- Eight atoms per cubic cell of volume aa³, multiplied by the plane spacing aa/4, give 2/aa² sites per unit area of a (001) plane. -/
theorem site_density_of_001_plane (aa : ℝ) (haa : 0 < aa) :
    8 / aa ^ 3 * (aa / 4) = 2 / aa ^ 2 := by
  field_simp
  ring

/-- A layer of filled Ga–Si bonds, 4/aa² per unit area, carries the sheet charge −1/aa² in units of e. -/
theorem sheet_charge_of_ga_si_bonds (aa : ℝ) (haa : 0 < aa) :
    4 / aa ^ 2 * ((3 + 4) / 4 - 2) = (-1) / aa ^ 2 := by
  ring

/-- A layer of filled P–Si bonds, 4/aa² per unit area, as formed when the film starts with a P plane, carries the sheet charge +1/aa² in units of e. -/
theorem sheet_charge_of_p_si_bonds (aa : ℝ) (haa : 0 < aa) :
    4 / aa ^ 2 * ((5 + 4) / 4 - 2) = 1 / aa ^ 2 := by
  ring

/-- With the film grouped into (Ga, P) pairs of planes, each of dipole moment (2/aa²)(aa/4) per unit area and thickness aa/2, the bound charge on its lower face, minus the polarisation, is −1/aa² in units of e. -/
theorem bound_charge_of_ga_p_plane_pairs (aa : ℝ) (haa : 0 < aa) :
    (-(2 / aa ^ 2)) * (aa / 4) / (aa / 2) = (-1) / aa ^ 2 := by
  field_simp
  ring

/-- With the film grouped into (P, Ga) pairs of planes, the charge −2/aa² of the leftover first Ga plane and the bound charge of the reversed pairs add up to −1/aa² in units of e. -/
theorem leftover_ga_plane_plus_bound_charge_of_reversed_pairs (aa : ℝ) (haa : 0 < aa) :
    (-2) / aa ^ 2 + 2 / aa ^ 2 * (aa / 4) / (aa / 2) = (-1) / aa ^ 2 := by
  field_simp
  ring

/-- At the abrupt interface with unequal sharing, the running sums of the charges per site from plane 0 up to plane 2 and up to plane 3 have the mean −1/2, whatever the transfers ta, tb and t. -/
theorem mean_running_charge_independent_of_electron_transfers (t ta tb : ℝ) :
    (ta + ((-1) + tb - ta) + (1 - t - tb) + (ta + ((-1) + tb - ta) + (1 - t - tb) + ((-1) + t + t))) / 2 = (-1) / 2 := by
  ring

/-- For positive fractions x and y, the mean charges of the three layers of bonds between planes −1 and 2, summed and multiplied by the bond density 4/aa², give the sheet charge (2x + 2y − 1)/aa² in units of e. -/
theorem mixed_interface_sheet_charge_by_bond_count (x y aa : ℝ) (hx : 0 < x) (hy : 0 < y) (haa : 0 < aa) :
    4 / aa ^ 2 * ((4 + 4 + y) / 4 - 2 + ((4 + y + 3 + x) / 4 - 2) + ((3 + x + 5) / 4 - 2)) = (2 * x + 2 * y - 1) / aa ^ 2 := by
  ring

/-- For positive fractions x and y, planes 0 to 3 carry the charges y, x − 1, 1 and −1 per site. The site density 2/aa² times the mean of the running sums up to planes 2 and 3 is (2x + 2y − 1)/aa². -/
theorem mixed_interface_sheet_charge_by_running_sums (x y aa : ℝ) (hx : 0 < x) (hy : 0 < y) (haa : 0 < aa) :
    2 / aa ^ 2 * (y + (x - 1) + 1 + (y + (x - 1) + 1 - 1)) / 2 = (2 * x + 2 * y - 1) / aa ^ 2 := by
  ring

end SheetChargeOfAPolarIii
